import Mathlib

/-!
# Mouth resistance of a round hole in diffusion-fed etching

Etchant diffuses steadily, with diffusion coefficient Ds, from a stagnant half-space into a round hole of diameter ds in an impermeable film. The floor consumes it at mean flux J over the area π·ds²/4. A mouth at uniform concentration draws the current 2·Ds·ds times the concentration drop between bulk and mouth. For a test opening of diameter dr, the mouth resistance per unit area (drop divided by flux) is therefore π·dr/(8·Ds).

If instead the flux across the mouth is uniform, the mean drop divided by J is the double integral of inverse distance over the mouth disc, 16π(ds/2)³/3, divided by 2π·Ds times the mouth area. These expressions are taken as premises, and the theorems are algebraic steps with them. Ds, ds and dr are positive.
-/

open Real

namespace MouthResistanceOfARoundHole

/-- If the test opening's mouth resistance π·dr/(8·Ds) is assigned to a hole of diameter ds, the ratio of diffusive supply to floor consumption is dr/ds. -/
theorem supply_to_consumption_ratio_with_test_opening_resistance (Ds ds dr : ℝ) (hDs : 0 < Ds) (hds : 0 < ds) (hdr : 0 < dr) :
    2 * Ds * ds * (π * dr / (8 * Ds)) / (π * ds ^ 2 / 4) = dr / ds := by
  field_simp
  ring

/-- For uniform flux across the mouth, the expression for the mean concentration drop per unit flux, 16π(ds/2)³/3 divided by 2π·Ds times the mouth area, equals 4·ds/(3π·Ds). -/
theorem mouth_resistance_for_uniform_flux (Ds ds : ℝ) (hDs : 0 < Ds) (hds : 0 < ds) :
    16 * π * (ds / 2) ^ 3 / 3 / (2 * π * Ds * π * ds ^ 2 / 4) = 4 * ds / (3 * π * Ds) := by
  field_simp
  ring

end MouthResistanceOfARoundHole
